import Mathlib

/-!
# Vibrational isotope shift of a diatomic band and numbering of the upper levels

Two isotopologues of a diatomic molecule share potential curves and system origin νₑ. Vibrational terms are ωₑu − ωₑxₑu², with u = v + ½; single and double primes mark the upper and lower state. With rs = √(μ/μᵢ), the reduced masses being μ (light) and μᵢ (heavy), the heavy molecule has constants rs·ωₑ and rs²·ωₑxₑ.

For the light molecule, La = ωₑ′u′ − ωₑ″u″ and Xa = ωₑxₑ′u′² − ωₑxₑ″u″², so its band origin ν satisfies ν − νₑ = La − Xa. The isotope shift, light minus heavy, is (1 − rs)·La − (1 − rs²)·Xa.

In a progression from fixed v″ to consecutive upper levels, ks is the trial v′ of the first band, gs the second light band origin minus the first, and xx = ωₑxₑ′. The trial harmonic constant is then ωₑ′ = gs + 2·xx·(ks + 1).
-/

open Real

namespace VibrationalIsotopeShiftOfADiatomic

/-- For positive La, Xa and rs, the isotope shift (1 − rs)·La − (1 − rs²)·Xa equals (1 − rs)·((ν − νₑ) − rs·Xa), where ν − νₑ = La − Xa is the position of the light band origin relative to the system origin. -/
theorem isotope_shift_factorisation (La Xa rs : ℝ) (hLa : 0 < La) (hXa : 0 < Xa) (hrs : 0 < rs) :
    (1 - rs) * La - (1 - rs ^ 2) * Xa = (1 - rs) * (La - Xa - rs * Xa) := by
  ring

/-- For positive gs, ks, xx and rs, raising the trial upper quantum number from ks to ks + 1 with gs and xx held fixed changes the upper-state part of the first band's predicted isotope shift by (1 − rs)·(gs + 2·(1 − rs)·xx·ks + (3 − 2·rs)·xx). -/
theorem predicted_shift_step_on_raising_upper_numbering (gs ks xx rs : ℝ) (hgs : 0 < gs) (hks : 0 < ks) (hxx : 0 < xx) (hrs : 0 < rs) :
    (1 - rs) * ((gs + 2 * xx * (ks + 2)) * (ks + 3 / 2) - (gs + 2 * xx * (ks + 1)) * (ks + 1 / 2)) - (1 - rs ^ 2) * xx * ((ks + 3 / 2) ^ 2 - (ks + 1 / 2) ^ 2) = (1 - rs) * (gs + 2 * (1 - rs) * xx * ks + (3 - 2 * rs) * xx) := by
  ring

end VibrationalIsotopeShiftOfADiatomic
